import Mathlib

/-!
# Hopping between two localised states: rate ratio and linear response

Electrons hop at Miller–Abrahams rates between two localised states a distance r apart, with localisation length a, attempt frequency ν₀ and temperature T. Each state holds at most one electron, and the occupations are uncorrelated. The energies e1, e2 and electrochemical potentials m1, m2 of states 1 and 2 are measured from the equilibrium Fermi level in units of kT, with k Boltzmann's constant. The occupations are the Fermi functions f1 = 1/(exp(e1 − m1) + 1) and f2 = 1/(exp(e2 − m2) + 1). State 2 is taken as the upper state. In units of ν₀·exp(−2r/a), the number of hops per unit time from 1 to 2 is up = exp(−(e2 − e1))·f1·(1 − f2), and from 2 to 1 it is down = f2·(1 − f1). Equilibrium corresponds to m1 = m2 = 0.
-/

open Real

namespace HoppingBetweenTwoLocalisedStatesRate

/-- The ratio of upward to downward hops per unit time equals exp(m1 − m2), whatever the energies of the two states. -/
theorem hop_ratio_eq_exp_electrochemical_potential_difference (e1 e2 m1 m2 f1 f2 down up : ℝ) (hne : down ≠ 0) (ef1 : f1 = 1 / (exp (e1 - m1) + 1))
    (ef2 : f2 = 1 / (exp (e2 - m2) + 1)) (edown : down = f2 * (1 - f1))
    (eup : up = exp (-(e2 - e1)) * f1 * (1 - f2)) :
    up / down = exp (m1 - m2) := by
  subst eup edown ef2 ef1
  simp only [Real.exp_add, Real.exp_sub, Real.exp_neg]
  field_simp
  ring

/-- With m2 held at 0, the derivative of the net electron flow from state 1 to state 2 with respect to m1, taken at m1 = 0, equals the equilibrium number of hops per unit time from 1 to 2. -/
theorem net_flow_derivative_eq_equilibrium_hop_rate (e1 e2 : ℝ) :
    deriv (fun m1 ↦ exp (-(e2 - e1)) * (1 / (exp (e1 - m1) + 1)) * (1 - 1 / (exp (e2 - 0) + 1)) - 1 / (exp (e2 - 0) + 1) * (1 - 1 / (exp (e1 - m1) + 1))) 0 = exp (-(e2 - e1)) * (1 / (exp (e1 - 0) + 1)) * (1 - 1 / (exp (e2 - 0) + 1)) := by
  have hder : HasDerivAt (fun m1 ↦ exp (-(e2 - e1)) * (1 / (exp (e1 - m1) + 1)) * (1 - 1 / (exp (e2 - 0) + 1)) - 1 / (exp (e2 - 0) + 1) * (1 - 1 / (exp (e1 - m1) + 1))) _ 0 :=
    ((((hasDerivAt_const _ 1).fun_div (((hasDerivAt_id' _).const_sub e1).exp.add_const 1) (by positivity)).const_mul (exp (-(e2 - e1)))).mul_const (1 - 1 / (exp (e2 - 0) + 1))).fun_sub ((((hasDerivAt_const _ 1).fun_div (((hasDerivAt_id' _).const_sub e1).exp.add_const 1) (by positivity)).const_sub 1).const_mul (1 / (exp (e2 - 0) + 1)))
  rw [hder.deriv]
  simp only [Real.exp_add, Real.exp_sub, Real.exp_neg]
  field_simp
  ring

end HoppingBetweenTwoLocalisedStatesRate
